import Mathlib

/-!
# Closing of an ALD film over an inhibitor layer with tilted edges

A film grows by atomic layer deposition, uniformly along its normal, on both sides of a Cu line of width Wd. A rigid inhibitor of thickness B covers the line; its straight edges tilt by t radians from the vertical. An edge's delay is the shortest path length from the growth surface to its top corner, minus that corner's inward offset from the Cu boundary. For a receding edge this path has length B/cos t.

In a layer sheared rightward (0 < t < π/2), the left edge recedes, with delay dRs = B(1/cos t − tan t), and the right edge overhangs, with delay dOs = B(1 + tan t). Provided both fronts have passed their corners, they meet at film thickness Wd/2 + (dRs + dOs)/2, displaced (dOs − dRs)/2 rightward from the line's centre. These geometric expressions are taken as premises.
-/

open Real

namespace ClosingOfAnAldFilmOver

/-- The path length B/cos t from the growth surface to the top corner of a receding edge has zero derivative with respect to the tilt t at t = 0. -/
theorem receding_edge_path_length_deriv_zero_at_vertical (B : ℝ) (hB : 0 < B) (hne : cos 0 ≠ 0) :
    deriv (fun t ↦ B / cos t) 0 = 0 := by
  have hder : HasDerivAt (fun t ↦ B / cos t) _ 0 :=
    (hasDerivAt_const _ B).fun_div (hasDerivAt_id' _).cos (by positivity)
  rw [hder.deriv]
  norm_num

/-- With the edge delays of the sheared layer, the closing thickness Wd/2 + (dRs + dOs)/2 equals Wd/2 + B(1 + 1/cos t)/2. -/
theorem sheared_layer_closing_thickness (B Wd t dOs dRs : ℝ) (hB : 0 < B) (hWd : 0 < Wd) (ht : 0 < t) (hne : cos t ≠ 0)
    (edOs : dOs = B * (1 + tan t)) (edRs : dRs = B * (1 / cos t - tan t)) :
    Wd / 2 + (dRs + dOs) / 2 = Wd / 2 + B * (1 + 1 / cos t) / 2 := by
  subst edRs edOs
  ring

/-- With the edge delays of the sheared layer, the displacement (dOs − dRs)/2 of the fronts' meeting point from the line's centre equals B(1 + 2 tan t − 1/cos t)/2. -/
theorem sheared_layer_meeting_point_displacement (B t dOs dRs : ℝ) (hB : 0 < B) (ht : 0 < t) (hne : cos t ≠ 0)
    (edOs : dOs = B * (1 + tan t)) (edRs : dRs = B * (1 / cos t - tan t)) :
    (dOs - dRs) / 2 = B * (1 + 2 * tan t - 1 / cos t) / 2 := by
  subst edRs edOs
  ring

end ClosingOfAnAldFilmOver
